import Mathlib

/-!
# Quadratic energy of a self-trapped hole in β-Ga₂O₃ as a function of occupation

A cell of β-Ga₂O₃ contains a self-trapped hole, and its geometry is held fixed while the hole orbital is filled. The occupation f of this orbital runs from 0 (N electrons, hole present) to 1 (N+1 electrons, neutral cell). The energy is assumed to be quadratic in f: E(f) = EN + f·dE − (b/2)·f·(1 − f). Here EN is the energy of the N-electron cell, dE is the energy of the (N+1)-electron cell minus EN, and b is the curvature, the second derivative of E with respect to f. By Janak's theorem, taken as a premise, the derivative of E with respect to f is the eigenvalue of the hole orbital at occupation f.
-/

open Real

namespace QuadraticEnergyOfASelfTrapped

/-- For the quadratic energy, the slope dE/df (the hole orbital's eigenvalue) at f = 1 minus that at f = 0 equals the curvature b. -/
theorem eigenvalue_difference_eq_curvature (b dE EN : ℝ) :
    deriv (fun f ↦ EN + f * dE - b / 2 * f * (1 - f)) 1 - deriv (fun f ↦ EN + f * dE - b / 2 * f * (1 - f)) 0 = b := by
  have hder1 : HasDerivAt (fun f ↦ EN + f * dE - b / 2 * f * (1 - f)) _ 1 :=
    (((hasDerivAt_id' _).mul_const dE).const_add EN).fun_sub (((hasDerivAt_id' _).const_mul (b / 2)).fun_mul ((hasDerivAt_id' _).const_sub 1))
  have hder2 : HasDerivAt (fun f ↦ EN + f * dE - b / 2 * f * (1 - f)) _ 0 :=
    (((hasDerivAt_id' _).mul_const dE).const_add EN).fun_sub (((hasDerivAt_id' _).const_mul (b / 2)).fun_mul ((hasDerivAt_id' _).const_sub 1))
  rw [hder1.deriv, hder2.deriv]
  ring

/-- The energy difference E(1) − E(0) minus the slope of E at f = 0, the eigenvalue of the empty hole orbital, equals b/2. -/
theorem energy_difference_sub_empty_eigenvalue_eq_half_curvature (b dE EN : ℝ) :
    EN + 1 * dE - b / 2 * 1 * (1 - 1) - (EN + 0 * dE - b / 2 * 0 * (1 - 0)) - deriv (fun f ↦ EN + f * dE - b / 2 * f * (1 - f)) 0 = b / 2 := by
  have hder : HasDerivAt (fun f ↦ EN + f * dE - b / 2 * f * (1 - f)) _ 0 :=
    (((hasDerivAt_id' _).mul_const dE).const_add EN).fun_sub (((hasDerivAt_id' _).const_mul (b / 2)).fun_mul ((hasDerivAt_id' _).const_sub 1))
  rw [hder.deriv]
  ring

/-- The slope of E at f = 1, the eigenvalue of the filled hole orbital, minus the energy difference E(1) − E(0) equals b/2. -/
theorem filled_eigenvalue_sub_energy_difference_eq_half_curvature (b dE EN : ℝ) :
    deriv (fun f ↦ EN + f * dE - b / 2 * f * (1 - f)) 1 - (EN + 1 * dE - b / 2 * 1 * (1 - 1) - (EN + 0 * dE - b / 2 * 0 * (1 - 0))) = b / 2 := by
  have hder : HasDerivAt (fun f ↦ EN + f * dE - b / 2 * f * (1 - f)) _ 1 :=
    (((hasDerivAt_id' _).mul_const dE).const_add EN).fun_sub (((hasDerivAt_id' _).const_mul (b / 2)).fun_mul ((hasDerivAt_id' _).const_sub 1))
  rw [hder.deriv]
  ring

end QuadraticEnergyOfASelfTrapped
